import Mathlib

/-!
# Deflection of the silver electromigration flux in a tin grain

Dilute Ag of uniform density drifts by electromigration through an unbounded, isothermal β-Sn grain. Its diffusivity is pc along the c axis and pa in every direction normal to c; both are positive, and q = pa/pc is their ratio. The flux is linear in the force and, by the Einstein relation, proportional to the diffusivity tensor applied to the force.

Let the force be tilted by θ from c, and put t = tan θ. The flux then makes an angle β with c, where tan β = q·t. The deflection δ = θ − β of the flux from the force toward c obeys tan δ = (1 − q)t/(1 + qt²), the ratio of the sideways to the forward flux. The theorems take this expression as given. At t = 1/√q it equals (pc − pa)/(2√(pa·pc)).
-/

open Real

namespace DeflectionOfTheSilverElectromigrationFlux

/-- The derivative of tan δ = (1 − q)t/(1 + qt²) with respect to t = tan θ vanishes at t = 1/√q. -/
theorem tan_deflection_stationary_at_inv_sqrt_ratio (q : ℝ) (hq : 0 < q) :
    deriv (fun t ↦ (1 - q) * t / (1 + q * t ^ 2)) (1 / √q) = 0 := by
  have hder : HasDerivAt (fun t ↦ (1 - q) * t / (1 + q * t ^ 2)) _ (1 / √q) :=
    ((hasDerivAt_id' _).const_mul (1 - q)).fun_div ((((hasDerivAt_id' _).fun_pow 2).const_mul q).const_add 1) (by positivity)
  rw [hder.deriv]
  grind

/-- At the tilt with tan θ = 1/√q, the tangent of the deflection equals (1 − q)/(2√q). -/
theorem tan_deflection_value_at_inv_sqrt_ratio (q : ℝ) (hq : 0 < q) :
    (1 - q) * (1 / √q) / (1 + q * (1 / √q) ^ 2) = (1 - q) / (2 * √q) := by
  field_simp
  rw [Real.sq_sqrt (by positivity)]
  ring

/-- The squared difference of the two diffusivities plus four times their product equals the square of their sum. -/
theorem diffusivity_diff_sq_add_four_mul_eq_sum_sq (pa pc : ℝ) (hpa : 0 < pa) (hpc : 0 < pc) :
    (pc - pa) ^ 2 + 4 * pa * pc = (pc + pa) ^ 2 := by
  ring

end DeflectionOfTheSilverElectromigrationFlux
